import Mathlib

/-!
# Kubo and magnetisation terms in the Nernst and thermal Hall coefficients

Independent electrons occupy non-touching bands of a two-dimensional lattice at chemical potential μ. The Nernst and thermal Hall coefficients each combine a Kubo term and a magnetisation term, both sums over band pairs n ≠ m weighted by Berry curvature contributions Ω_nm/ħ. Here xa is ξ = E_n − μ, dl is E_n − E_m, and fa is the Fermi function f(ξ). The symbol fb stands for w₀ = −∫_ξ^∞ f(ζ)dζ in the Nernst identity and for w₁ = −∫_ξ^∞ ζf(ζ)dζ in the thermal Hall identity. These identities carry positivity hypotheses, unused in their proofs; physically w₀ and w₁ are negative for ξ > 0.

In the Haldane model with bond length a₀ and wave vector k, cc is cos(√3·k_x·a₀/2) and xx is −cos(3·k_y·a₀/2). Locating its band edges involves the ratio cc(xx − cc)/[(1 − cc²)(xx + cc)²].
-/

open Real

namespace KuboAndMagnetisationTermsInThe

/-- For positive values of the variables, the Kubo factor −fa·(xa − dl/2) and the particle magnetisation factor fb − dl·fa/2 add up to −(xa·fa − fb). The band energy difference dl cancels. -/
theorem band_difference_cancels_in_nernst_factor (dl fa fb xa : ℝ) (hdl : 0 < dl) (hfa : 0 < fa) (hfb : 0 < fb) (hxa : 0 < xa) :
    (-fa) * (xa - dl / 2) + fb - dl * fa / 2 = -(xa * fa - fb) := by
  ring

/-- For positive values of the variables, the Kubo factor −fa·(xa − dl/2)² and the factor 2·fb − dl·xa·fa + dl²·fa/4 from twice the heat magnetisation add up to −(xa²·fa − 2·fb). The band energy difference dl cancels. -/
theorem band_difference_cancels_in_thermal_hall_factor (dl fa fb xa : ℝ) (hdl : 0 < dl) (hfa : 0 < fa) (hfb : 0 < fb) (hxa : 0 < xa) :
    (-fa) * (xa - dl / 2) ^ 2 + 2 * fb - dl * xa * fa + dl ^ 2 * fa / 4 = -(xa ^ 2 * fa - 2 * fb) := by
  ring

/-- For fixed cc > 0, the factor (xx − cc)/(xx + cc)² of the Haldane band-edge ratio has zero derivative with respect to xx at xx = 3·cc. -/
theorem haldane_gap_ratio_factor_stationary (cc : ℝ) (hcc : 0 < cc) :
    deriv (fun xx ↦ (xx - cc) / (xx + cc) ^ 2) (3 * cc) = 0 := by
  have hder : HasDerivAt (fun xx ↦ (xx - cc) / (xx + cc) ^ 2) _ (3 * cc) :=
    ((hasDerivAt_id' _).sub_const cc).fun_div (((hasDerivAt_id' _).add_const cc).fun_pow 2) (by positivity)
  rw [hder.deriv]
  ring

end KuboAndMagnetisationTermsInThe
